import Mathlib

/-!
# Rarefied gas flow between partly specular plates

A rarefied gas at uniform temperature flows between parallel plates, driven by a small pressure gradient dp/dx. It follows the linearised BGK equation, here without the collisional source (the term containing the mean flow). A fraction sp of the molecules reaching a wall is reflected specularly, the rest diffusely.

With gap h, pressure p, viscosity μ and v₀ = √(2kT/m), dd = ph/(μv₀). The height above the lower plate divided by h is eta, and cy is the velocity component normal to the plates divided by v₀, positive towards the upper plate. The relative deviation from the local Maxwellian at rest is −(h/p)(dp/dx)·cₓ·psi, where cₓ is the velocity component along the flow divided by v₀. In the second theorem t = cy/dd; the mass flow is proportional to the integral over t > 0 of exp(−dd²t²) times the integrand treated there.
-/

open Real

namespace RarefiedGasFlowBetweenPartlySpecular

/-- For molecules moving towards the upper plate, the stated psi satisfies the linearised BGK equation without the collisional source, cy ∂psi/∂eta + dd psi = 1. -/
theorem psi_solves_bgk_equation_without_collisional_source (eta cy dd sp psi : ℝ) (heta : 0 < eta) (hcy : 0 < cy) (hdd : 0 < dd) (hsp : 0 < sp)
    (hne : 1 - sp * exp ((-dd) / cy) ≠ 0)
    (epsi : psi = (1 - (1 - sp) * exp ((-dd) * eta / cy) / (1 - sp * exp ((-dd) / cy))) / dd) :
    cy * deriv (fun eta ↦ (1 - (1 - sp) * exp ((-dd) * eta / cy) / (1 - sp * exp ((-dd) / cy))) / dd) eta + dd * psi = 1 := by
  subst epsi
  have hder : HasDerivAt (fun eta ↦ (1 - (1 - sp) * exp ((-dd) * eta / cy) / (1 - sp * exp ((-dd) / cy))) / dd) _ eta :=
    ((((((hasDerivAt_id' _).const_mul (-dd)).div_const cy).exp.const_mul (1 - sp)).div_const (1 - sp * exp ((-dd) / cy))).const_sub 1).div_const dd
  rw [hder.deriv]
  field_simp
  ring

/-- The flow integrand for partly specular walls equals the integrand for diffuse walls, 1 − t(1 − e^(−1/t)), plus the correction sp t(1 − e^(−1/t))²/(1 − sp e^(−1/t)) due to specular reflection. -/
theorem flow_integrand_eq_diffuse_part_add_specular_correction (sp t : ℝ) (hsp : 0 < sp) (ht : 0 < t) (hne : 1 - sp * exp ((-1) / t) ≠ 0) :
    1 - (1 - sp) * t * (1 - exp ((-1) / t)) / (1 - sp * exp ((-1) / t)) = 1 - t * (1 - exp ((-1) / t)) + sp * t * (1 - exp ((-1) / t)) ^ 2 / (1 - sp * exp ((-1) / t)) := by
  grind

end RarefiedGasFlowBetweenPartlySpecular
